import Mathlib

/-!
# Etchant flux across the gap between a catalyst tool and silicon

A flat tool faces flat silicon across a solution-filled gap of width gp; x is the distance from the tool. The tool holds the etchant concentration at cc. In steady state the etchant diffuses along x with uniform diffusivity Dd, is destroyed in solution with uniform first-order rate constant kk, and is consumed at the silicon with flux ss times the concentration there, ss being a velocity. All parameters are positive.

Ls = √(Dd/kk) is the decay length; gm = gp/Ls and sg = ss·Ls/Dd are the dimensionless gap and surface velocity. Qdim and Qs both denote cosh gm + sg·sinh gm, in dimensional and dimensionless variables respectively. The theorems take as given the profile

c(x) = cc·[cosh((gp − x)/Ls) + sg·sinh((gp − x)/Ls)]/Qdim.

Ygap = (Dd/Ls)·(sinh gm + sg·cosh gm)/Qdim is the flux leaving the tool divided by cc; ss/Qdim is the flux consumed by the silicon divided by cc.
-/

open Real

namespace EtchantFluxAcrossTheGapBetween

/-- At the tool surface, x = 0, the concentration profile takes the held value cc. -/
theorem concentration_at_tool_eq_held_value (gp Dd kk ss cc : ℝ) (hgp : 0 < gp) (hDd : 0 < Dd) (hkk : 0 < kk) (hss : 0 < ss)
    (hcc : 0 < cc) :
    cc * (cosh ((gp - 0) / √(Dd / kk)) + ss * √(Dd / kk) / Dd * sinh ((gp - 0) / √(Dd / kk))) / (cosh (gp / √(Dd / kk)) + ss * √(Dd / kk) / Dd * sinh (gp / √(Dd / kk))) = cc := by
  field_simp
  ring

/-- The diffusive flux −Dd·dc/dx of the concentration profile, evaluated at the tool surface x = 0, equals cc·Ygap. -/
theorem diffusive_flux_at_tool (gp Dd kk ss cc Ls Qdim Ygap : ℝ) (hgp : 0 < gp) (hDd : 0 < Dd) (hkk : 0 < kk)
    (hss : 0 < ss) (hcc : 0 < cc) (eLs : Ls = √(Dd / kk))
    (eQdim : Qdim = cosh (gp / Ls) + ss * Ls / Dd * sinh (gp / Ls))
    (eYgap : Ygap = Dd / Ls * (sinh (gp / Ls) + ss * Ls / Dd * cosh (gp / Ls)) / Qdim) :
    (-Dd) * deriv (fun x ↦ cc * (cosh ((gp - x) / √(Dd / kk)) + ss * √(Dd / kk) / Dd * sinh ((gp - x) / √(Dd / kk))) / (cosh (gp / √(Dd / kk)) + ss * √(Dd / kk) / Dd * sinh (gp / √(Dd / kk)))) 0 = cc * Ygap := by
  subst eYgap eQdim eLs
  have hder : HasDerivAt (fun x ↦ cc * (cosh ((gp - x) / √(Dd / kk)) + ss * √(Dd / kk) / Dd * sinh ((gp - x) / √(Dd / kk))) / (cosh (gp / √(Dd / kk)) + ss * √(Dd / kk) / Dd * sinh (gp / √(Dd / kk)))) _ 0 :=
    (((((hasDerivAt_id' _).const_sub gp).div_const (√(Dd / kk))).cosh.fun_add ((((hasDerivAt_id' _).const_sub gp).div_const (√(Dd / kk))).sinh.const_mul (ss * √(Dd / kk) / Dd))).const_mul cc).div_const (cosh (gp / √(Dd / kk)) + ss * √(Dd / kk) / Dd * sinh (gp / √(Dd / kk)))
  rw [hder.deriv]
  ring

/-- The flux consumed by the silicon per unit tool concentration, T = ss/Qdim, has derivative −Ygap·T/Dd with respect to the gap width gp, at fixed Dd, kk and ss. -/
theorem deriv_silicon_flux_response_wrt_gap (gp Dd kk ss Ls Qdim Ygap : ℝ) (hgp : 0 < gp) (hDd : 0 < Dd) (hkk : 0 < kk)
    (hss : 0 < ss) (eLs : Ls = √(Dd / kk))
    (eQdim : Qdim = cosh (gp / Ls) + ss * Ls / Dd * sinh (gp / Ls))
    (eYgap : Ygap = Dd / Ls * (sinh (gp / Ls) + ss * Ls / Dd * cosh (gp / Ls)) / Qdim) :
    deriv (fun gp ↦ ss / (cosh (gp / √(Dd / kk)) + ss * √(Dd / kk) / Dd * sinh (gp / √(Dd / kk)))) gp = (-Ygap) * (ss / Qdim) / Dd := by
  subst eYgap eQdim eLs
  have hder : HasDerivAt (fun gp ↦ ss / (cosh (gp / √(Dd / kk)) + ss * √(Dd / kk) / Dd * sinh (gp / √(Dd / kk)))) _ gp :=
    (hasDerivAt_const _ ss).fun_div (((hasDerivAt_id' _).div_const (√(Dd / kk))).cosh.fun_add (((hasDerivAt_id' _).div_const (√(Dd / kk))).sinh.const_mul (ss * √(Dd / kk) / Dd))) (by positivity)
  rw [hder.deriv]
  field_simp
  ring

/-- The flux denominator Qs = cosh gm + sg·sinh gm equals [(1 + sg)·exp(gm) + (1 − sg)·exp(−gm)]/2. -/
theorem flux_denominator_in_exponential_form (gm sg Qs : ℝ) (hgm : 0 < gm) (hsg : 0 < sg) (eQs : Qs = cosh gm + sg * sinh gm) :
    Qs = ((1 + sg) * exp gm + (1 - sg) * exp (-gm)) / 2 := by
  subst eQs
  simp only [Real.sinh_eq, Real.cosh_eq, Real.tanh_eq_sinh_div_cosh]
  field_simp
  ring

end EtchantFluxAcrossTheGapBetween
